import Mathlib

/-!
# Adiabaticity parameter and leakage envelope of a constant-adiabaticity TE₀-to-TE₁ multiplexer

Two lossless waveguide modes, TE₀ of an access guide and TE₁ of a bus, have detuning δ = g cos θ and coupling κ = g sin θ, with g > 0. The adiabaticity parameter ε = (dθ/dz)/(2g) is constant along the coupler, so θ changes by 2εG, where G = ∫g dz is the accumulated phase. The leakage between the local supermodes is ε²/(1 + ε²) · sin²(√(1 + ε²) G).

The leakage-free design of order m = 1, 2, … (mm, a positive real in the theorems) has accumulated phase Gm = (π/2)√(4m² − 1) and adiabaticity parameter em = 1/√(4m² − 1). These expressions are taken as premises. Scaling κ and δ by a constant factor η (eta) turns the prefactor of sin² into em²/(η² + em²). Beta_env denotes the leakage envelope 1/(1 + η²(4m² − 1)).
-/

open Real

namespace AdiabaticityParameterAndLeakageEnvelopeOf

/-- For the design of order m, twice the product of the adiabaticity parameter and the accumulated phase, which is the total change of the mixing angle, equals π. -/
theorem total_mixing_angle_change_eq_pi (mm Gm em : ℝ) (hmm : 0 < mm) (hne : √(4 * mm ^ 2 - 1) ≠ 0)
    (eGm : Gm = π / 2 * √(4 * mm ^ 2 - 1)) (eem : em = 1 / √(4 * mm ^ 2 - 1)) :
    2 * em * Gm = π := by
  subst eem eGm
  field_simp

/-- For the design of order m with coupling and detuning scaled by η > 0, the leakage prefactor em²/(η² + em²) equals the envelope 1/(1 + η²(4m² − 1)). -/
theorem scaled_leakage_prefactor_eq_envelope (eta mm Beta_env em : ℝ) (heta : 0 < eta) (hmm : 0 < mm)
    (hne : 1 + eta ^ 2 * (4 * mm ^ 2 - 1) ≠ 0) (hne1 : √(4 * mm ^ 2 - 1) ≠ 0)
    (hne2 : eta ^ 2 + em ^ 2 ≠ 0)
    (eBeta_env : Beta_env = 1 / (1 + eta ^ 2 * (4 * mm ^ 2 - 1)))
    (eem : em = 1 / √(4 * mm ^ 2 - 1)) :
    em ^ 2 / (eta ^ 2 + em ^ 2) = Beta_env := by
  subst eem eBeta_env
  grind

end AdiabaticityParameterAndLeakageEnvelopeOf
